import Mathlib

/-!
# Indentation of a clamped, pretensioned elastic sheet

An elastic sheet with pretension τ, two-dimensional modulus Y and no bending stiffness is clamped at radius a and pushed down at its centre by a force F. Slopes are small; N_r is the radial tension at radius r.

For a bonded disc tip of radius b and Poisson ratio 1/3, x = r²/a², q = (b/a)² and k = YF²/(32π²τ³a²). To first order in k, r²N_r = τa²(x + f), where f = k(log x + αx + β), α = −2 log q/(1 − q), β = 3/2 + α/2. Zero radial displacement at an edge requires df/dx = 2f/(3x) there.

For a point load, ph = r²N_r = gB(cosh eta − 1) and r² = B(sinh eta − eta), where the parameter eta is 0 at the centre and g, B are constants with g³B = YF²/(32π²).
-/

open Real

namespace IndentationOfAClampedPretensionedElastic

/-- At the clamp, x = 1, the derivative of f with respect to x equals 2/3 of the value of f. -/
theorem deriv_f_at_clamp_eq_two_thirds_f (q k : ℝ) (hq : 0 < q) (hk : 0 < k) (hne : 1 - q ≠ 0) :
    deriv (fun x ↦ k * (log x + (-2) * log q / (1 - q) * x + (3 / 2 + (-2) * log q / (1 - q) / 2))) 1 = 2 / 3 * (k * (log 1 + (-2) * log q / (1 - q) * 1 + (3 / 2 + (-2) * log q / (1 - q) / 2))) := by
  have hder : HasDerivAt (fun x ↦ k * (log x + (-2) * log q / (1 - q) * x + (3 / 2 + (-2) * log q / (1 - q) / 2))) _ 1 :=
    ((((hasDerivAt_id' _).log (by positivity)).fun_add ((hasDerivAt_id' _).const_mul ((-2) * log q / (1 - q)))).add_const (3 / 2 + (-2) * log q / (1 - q) / 2)).const_mul k
  rw [hder.deriv]
  simp
  ring

/-- At the edge of the disc tip, x = q, the derivative of f with respect to x equals 2/3 of the value of f, divided by q. -/
theorem deriv_f_at_tip_edge_eq_two_thirds_f_div_q (q k : ℝ) (hq : 0 < q) (hk : 0 < k) (hne : 1 - q ≠ 0) :
    deriv (fun x ↦ k * (log x + (-2) * log q / (1 - q) * x + (3 / 2 + (-2) * log q / (1 - q) / 2))) q = 2 / 3 * (k * (log q + (-2) * log q / (1 - q) * q + (3 / 2 + (-2) * log q / (1 - q) / 2))) / q := by
  have hder : HasDerivAt (fun x ↦ k * (log x + (-2) * log q / (1 - q) * x + (3 / 2 + (-2) * log q / (1 - q) / 2))) _ q :=
    ((((hasDerivAt_id' _).log (by positivity)).fun_add ((hasDerivAt_id' _).const_mul ((-2) * log q / (1 - q)))).add_const (3 / 2 + (-2) * log q / (1 - q) / 2)).const_mul k
  rw [hder.deriv]
  field_simp
  ring

/-- In the parametric form for a point load, the derivative of r² with respect to eta, divided by ph, equals 1/g at every positive eta. -/
theorem deriv_r_sq_div_ph_eq_one_div_g (eta g B ph : ℝ) (heta : 0 < eta) (hg : 0 < g) (hB : 0 < B) (hne : ph ≠ 0)
    (eph : ph = g * B * (cosh eta - 1)) :
    deriv (fun eta ↦ B * (sinh eta - eta)) eta / ph = 1 / g := by
  subst eph
  have hder : HasDerivAt (fun eta ↦ B * (sinh eta - eta)) _ eta :=
    ((hasDerivAt_id' _).sinh.fun_sub (hasDerivAt_id' _)).const_mul B
  rw [hder.deriv]
  grind

end IndentationOfAClampedPretensionedElastic
